import Mathlib

/-!
# Coupled angular momenta and the stretched jj states of Ba 5d6p

Two angular momenta are represented by Schwinger-boson variables x1, y1 and x2, y2, with total lowering operator J₋ = y1·∂/∂x1 + y2·∂/∂x2.

Barium 5d6p is modelled as two electrons in pure jj coupling, with j₁ = 5/2, j₂ = 3/2 and no configuration mixing. Jq is the total angular momentum J, and Xq is J(J+1). Wf is the singlet weight; its value (J+5)(4−J)/30, obtained from the doubly stretched 9j symbol, is a premise. jt is one electron's angular momentum j = l + 1/2. By the projection theorem, also assumed, the spins s₁ and s₂ act as the vectors j₁/5 and j₂/3. The singlet projector is 1/4 − s₁·s₂. The total spin obeys ⟨S_z⟩ = σM, where M is the projection of J.
-/

open Real

namespace CoupledAngularMomentaAndTheStretched

/-- For w = x1·y2 − x2·y1 at positive values of the variables, y1·∂w/∂x1 = −y2·∂w/∂x2, that is, J₋w = 0. -/
theorem lowering_operator_annihilates_w (x1 y1 x2 y2 : ℝ) (hx1 : 0 < x1) (hy1 : 0 < y1) (hx2 : 0 < x2) (hy2 : 0 < y2) :
    y1 * deriv (fun x1 ↦ x1 * y2 - x2 * y1) x1 = (-y2) * deriv (fun x2 ↦ x1 * y2 - x2 * y1) x2 := by
  have hder1 : HasDerivAt (fun x1 ↦ x1 * y2 - x2 * y1) _ x1 :=
    ((hasDerivAt_id' _).mul_const y2).sub_const (x2 * y1)
  have hder2 : HasDerivAt (fun x2 ↦ x1 * y2 - x2 * y1) _ x2 :=
    ((hasDerivAt_id' _).mul_const y1).const_sub (x1 * y2)
  rw [hder1.deriv, hder2.deriv]
  ring

/-- The singlet weight (J+5)(4−J)/30 equals (20 − J(J+1))/30. -/
theorem singlet_weight_in_terms_of_j_squared (Jq Wf : ℝ) (hJq : 0 < Jq) (eWf : Wf = (Jq + 5) * (4 - Jq) / 30) :
    Wf = (20 - Jq * (Jq + 1)) / 30 := by
  subst eWf
  ring

/-- For an electron with l = j − 1/2, the expression [j(j+1) + 3/4 − l(l+1)]/2 for the scalar product s·j equals (j+1)/2. -/
theorem spin_dot_j_for_stretched_electron (jt : ℝ) (hjt : 0 < jt) :
    (jt * (jt + 1) + 3 / 4 - (jt - 1 / 2) * (jt + 1 / 2)) / 2 = (jt + 1) / 2 := by
  ring

/-- The singlet weight (J+5)(4−J)/30 equals the projection-theorem expression 1/4 − (j₁·j₂)/15, with the scalar product j₁·j₂ = [J(J+1) − 35/4 − 15/4]/2. -/
theorem singlet_weight_matches_projection_theorem (Jq Wf : ℝ) (hJq : 0 < Jq) (eWf : Wf = (Jq + 5) * (4 - Jq) / 30) :
    Wf = 1 / 4 - (Jq * (Jq + 1) - 35 / 4 - 15 / 4) / 2 / 15 := by
  subst eWf
  ring

/-- The projection-theorem expressions (Xq+5)/(2Xq) for ⟨j₁z⟩/M and (Xq−5)/(2Xq) for ⟨j₂z⟩/M, weighted with 1/5 and 1/3 to form σ, add up to 4/15 − 1/(3Xq). -/
theorem spin_projection_ratio_from_jj_coupling (Xq : ℝ) (hXq : 0 < Xq) :
    (Xq + 5) / (2 * Xq) / 5 + (Xq - 5) / (2 * Xq) / 3 = 4 / 15 - 1 / (3 * Xq) := by
  field_simp
  ring

end CoupledAngularMomentaAndTheStretched
